import Mathlib

/-!
# Closing an erosion bowl between bonded wafers: stress equilibrium, elastic energy and energy barrier

Two thick, isotropic, linearly elastic wafers are bonded except over a shallow bowl with unstressed gap d√(1−r²/Rr²), where r is the distance from the axis, Rr the bowl's radius and d the central gap. The interface carries no shear, and no external load acts. Em is the contact modulus: 1/Em sums (1−ν²)/E over both wafers (Young's modulus E, Poisson ratio ν).

For one wafer under the normal surface stress cos(kx) of unit amplitude, x runs along the surface, z is depth and k is the wave number.

With the bond front at radius a, the elastic energy is taken as ½σ₀[V(Rr)−V(a)], with tension σ₀ = π·Em·d/(4Rr) and half-ellipsoid volume V(b) = (2π/3)(d/Rr)b³. The ratio lm = π·Em·d²/(8Rr·W) is the elastic cost per newly bonded area at the rim divided by the work of adhesion W. The total energy, in units of πW·Rr², is (2lm/3)(1−ρ³)−(1−ρ²), where ρ = a/Rr.
-/

open Real

namespace ClosingAnErosionBowlBetweenBonded

/-- For positive x, z and k, the stresses σxx = (1 − kz) exp(−kz) cos(kx) and σxz = kz exp(−kz) sin(kx) satisfy the equilibrium equation along the surface, ∂σxx/∂x = −∂σxz/∂z. -/
theorem cosine_load_stresses_balance_along_surface (x z k : ℝ) (hx : 0 < x) (hz : 0 < z) (hk : 0 < k) :
    deriv (fun x ↦ (1 - k * z) * exp ((-k) * z) * cos (k * x)) x = -deriv (fun z ↦ k * z * exp ((-k) * z) * sin (k * x)) z := by
  have hder1 : HasDerivAt (fun x ↦ (1 - k * z) * exp ((-k) * z) * cos (k * x)) _ x :=
    ((hasDerivAt_id' _).const_mul k).cos.const_mul ((1 - k * z) * exp ((-k) * z))
  have hder2 : HasDerivAt (fun z ↦ k * z * exp ((-k) * z) * sin (k * x)) _ z :=
    (((hasDerivAt_id' _).const_mul k).fun_mul ((hasDerivAt_id' _).const_mul (-k)).exp).mul_const (sin (k * x))
  rw [hder1.deriv, hder2.deriv]
  ring

/-- For positive x, z and k, the stresses σxz = kz exp(−kz) sin(kx) and σzz = (1 + kz) exp(−kz) cos(kx) satisfy the equilibrium equation in the depth direction, ∂σxz/∂x = −∂σzz/∂z. -/
theorem cosine_load_stresses_balance_in_depth (x z k : ℝ) (hx : 0 < x) (hz : 0 < z) (hk : 0 < k) :
    deriv (fun x ↦ k * z * exp ((-k) * z) * sin (k * x)) x = -deriv (fun z ↦ (1 + k * z) * exp ((-k) * z) * cos (k * x)) z := by
  have hder1 : HasDerivAt (fun x ↦ k * z * exp ((-k) * z) * sin (k * x)) _ x :=
    ((hasDerivAt_id' _).const_mul k).sin.const_mul (k * z * exp ((-k) * z))
  have hder2 : HasDerivAt (fun z ↦ (1 + k * z) * exp ((-k) * z) * cos (k * x)) _ z :=
    ((((hasDerivAt_id' _).const_mul k).const_add 1).fun_mul ((hasDerivAt_id' _).const_mul (-k)).exp).mul_const (cos (k * x))
  rw [hder1.deriv, hder2.deriv]
  ring

/-- With σ₀ and V written out, the elastic energy ½σ₀[V(Rr) − V(a)] for a bond front at radius a equals (π²·Em·d²·Rr/12)(1 − a³/Rr³). -/
theorem elastic_energy_at_front_radius_closed_form (a Rr Em d : ℝ) (ha : 0 < a) (hRr : 0 < Rr) (hEm : 0 < Em) (hd : 0 < d) :
    1 / 2 * (π * Em * d / (4 * Rr)) * (2 * π / 3) * (d / Rr) * (Rr ^ 3 - a ^ 3) = π ^ 2 * Em * d ^ 2 * Rr / 12 * (1 - a ^ 3 / Rr ^ 3) := by
  field_simp
  ring

/-- For lm > 0, the scaled total energy (2lm/3)(1 − ρ³) − (1 − ρ²), evaluated at ρ = 1/lm (the position of the barrier when lm > 1), equals (lm − 1)²(2lm + 1)/(3lm²). -/
theorem total_energy_at_barrier_radius_factorised (lm : ℝ) (hlm : 0 < lm) :
    2 * lm / 3 * (1 - (1 / lm) ^ 3) - (1 - (1 / lm) ^ 2) = (lm - 1) ^ 2 * (2 * lm + 1) / (3 * lm ^ 2) := by
  field_simp
  ring

end ClosingAnErosionBowlBetweenBonded
